import Mathlib

/-!
# Zero-field splitting parameters and the triplet levels of a two-spin defect

Zero-field splitting is described by a symmetric, traceless tensor with principal values Dxx = −tt·dzz, Dyy = −(1−tt)·dzz and Dzz = dzz, which defines tt. The axial and rhombic parameters are D = 3Dzz/2 and E = (Dxx−Dyy)/2. The spin-1 levels, measured from their mean, are −2D/3 and D/3±E.

In a model defect, one electron sits at the origin and another occupies six sites at distance a along ±x, ±y, ±z. The probabilities wx, wy, wz sum to 1, each shared equally by the two sites on its axis. The spins interact through isotropic exchange and as point dipoles with energy scale A = μ₀g²μB²/(4πa³). Direct solution gives triplet states |α⟩ (α = x, y, z) with energies A(3wα−1)/2. Dw and Ew denote D/A and E/A; their model values Dw = 3(1−3wz)/4 and Ew = 3(wy−wx)/4 are taken as premises.
-/

open Real

namespace ZeroFieldSplittingParametersAndThe

/-- For principal values −tt·dzz, −(1−tt)·dzz and dzz with dzz > 0, the ratio E/D of the rhombic to the axial parameter equals (1−2tt)/3. -/
theorem rhombic_to_axial_ratio (tt dzz : ℝ) (hdzz : 0 < dzz) :
    ((-tt) * dzz + (1 - tt) * dzz) / 2 / (3 * dzz / 2) = (1 - 2 * tt) / 3 := by
  field_simp
  ring

/-- With the model's axial parameter, the spin-1 level −2D/3 equals (3wz−1)/2 in units of A, the energy of the triplet state |z⟩. -/
theorem spin_one_level_matches_z_state_energy (wx wy wz Dw : ℝ) (ewz : wz = 1 - wx - wy) (eDw : Dw = 3 / 4 * (1 - 3 * wz)) :
    (-2) * Dw / 3 = (3 * wz - 1) / 2 := by
  subst eDw ewz
  ring

/-- With the model's axial and rhombic parameters and probabilities that sum to 1, the spin-1 level D/3 + E equals (3wy−1)/2 in units of A, the energy of the triplet state |y⟩. -/
theorem spin_one_level_matches_y_state_energy (wx wy wz Dw Ew : ℝ) (ewz : wz = 1 - wx - wy) (eDw : Dw = 3 / 4 * (1 - 3 * wz))
    (eEw : Ew = 3 / 4 * (wy - wx)) :
    Dw / 3 + Ew = (3 * wy - 1) / 2 := by
  subst eEw eDw ewz
  ring

/-- With the model's axial and rhombic parameters and probabilities that sum to 1, the spin-1 level D/3 − E equals (3wx−1)/2 in units of A, the energy of the triplet state |x⟩. -/
theorem spin_one_level_matches_x_state_energy (wx wy wz Dw Ew : ℝ) (ewz : wz = 1 - wx - wy) (eDw : Dw = 3 / 4 * (1 - 3 * wz))
    (eEw : Ew = 3 / 4 * (wy - wx)) :
    Dw / 3 - Ew = (3 * wx - 1) / 2 := by
  subst eEw eDw ewz
  ring

end ZeroFieldSplittingParametersAndThe
